import Mathlib

/-!
# Phosphine front in a sorbent bed: the Bohart–Adams solution

Phosphine in nitrogen passes through an initially fresh copper oxide bed in isothermal plug flow without axial dispersion. It binds irreversibly at the rate k·c·(q_b − q), where c is its concentration per gas volume and q the loading per bed volume (Bohart–Adams model).

Here sx is the depth from the inlet, st the time, su the superficial velocity, sk the rate coefficient k, sq the capacity q_b, sc the inlet concentration c₀ and se the gas fraction of the bed volume. The reduced time is Tsym = sk·sc·(st − se·sx/su), and the reduced depth is Zsym = sk·sq·sx/su. With N = exp(Tsym) + exp(Zsym) − 1, the concentration profile is csol = sc·exp(Tsym)/N and the loading profile is qsol = sq·(exp(Tsym) − 1)/N. Concentration levels are measured on the scale x(c) = ln(c/(c₀ − c)); ov is a level c in units where c₀ = 3.
-/

open Real

namespace PhosphineFrontInASorbentBed

/-- At fixed depth, the time derivative of the loading profile qsol equals the binding rate sk·csol·(sq − qsol). -/
theorem loading_profile_satisfies_rate_law (sx st su sk sq sc se Tsym Zsym csol qsol : ℝ) (hsx : 0 < sx) (hst : 0 < st)
    (hsu : 0 < su) (hsk : 0 < sk) (hsq : 0 < sq) (hsc : 0 < sc) (hse : 0 < se)
    (hne : exp Tsym + exp Zsym - 1 ≠ 0)
    (hne1 : exp (sk * sc * (st - se * sx / su)) + exp (sk * sq * sx / su) - 1 ≠ 0)
    (eTsym : Tsym = sk * sc * (st - se * sx / su)) (eZsym : Zsym = sk * sq * sx / su)
    (ecsol : csol = sc * exp Tsym / (exp Tsym + exp Zsym - 1))
    (eqsol : qsol = sq * (exp Tsym - 1) / (exp Tsym + exp Zsym - 1)) :
    deriv (fun st ↦ sq * (exp (sk * sc * (st - se * sx / su)) - 1) / (exp (sk * sc * (st - se * sx / su)) + exp (sk * sq * sx / su) - 1)) st = sk * csol * (sq - qsol) := by
  subst eqsol ecsol eZsym eTsym
  have hder : HasDerivAt (fun st ↦ sq * (exp (sk * sc * (st - se * sx / su)) - 1) / (exp (sk * sc * (st - se * sx / su)) + exp (sk * sq * sx / su) - 1)) _ st :=
    (((((hasDerivAt_id' _).sub_const (se * sx / su)).const_mul (sk * sc)).exp.sub_const 1).const_mul sq).fun_div (((((hasDerivAt_id' _).sub_const (se * sx / su)).const_mul (sk * sc)).exp.add_const (exp (sk * sq * sx / su))).sub_const 1) hne1
  rw [hder.deriv]
  grind

/-- At depth zero, the concentration profile equals the inlet concentration sc at every positive time. -/
theorem concentration_at_inlet_equals_feed (st su sk sq sc se : ℝ) (hst : 0 < st) (hsu : 0 < su) (hsk : 0 < sk) (hsq : 0 < sq)
    (hsc : 0 < sc) (hse : 0 < se)
    (hne : exp (sk * sc * (st - se * 0 / su)) + exp (sk * sq * 0 / su) - 1 ≠ 0) :
    sc * exp (sk * sc * (st - se * 0 / su)) / (exp (sk * sc * (st - se * 0 / su)) + exp (sk * sq * 0 / su) - 1) = sc := by
  norm_num

/-- For the inlet concentration c₀ = 3 and a level ov between 0 and 3, ov times the derivative of x = ln(ov/(3 − ov)) with respect to ov equals 3/(3 − ov). -/
theorem log_sensitivity_of_level_scale_at_feed_three (ov : ℝ) (hov : 0 < ov) (hne : 3 - ov ≠ 0) :
    ov * deriv (fun ov ↦ log (ov / (3 - ov))) ov = 3 / (3 - ov) := by
  have hder : HasDerivAt (fun ov ↦ log (ov / (3 - ov))) _ ov :=
    ((hasDerivAt_id' _).fun_div ((hasDerivAt_id' _).const_sub 3) hne).log (by positivity)
  rw [hder.deriv]
  field_simp
  ring

end PhosphineFrontInASorbentBed
